import Mathlib

/-!
# Sensitivity of the dopant dose evaporated during epitaxial overgrowth

A uniformly doped half-space is overgrown with undoped material at constant speed vv. The dopant diffuses with constant diffusivity Dd and evaporates at a rate per area of hh times its surface concentration. The surface stores no dopant, and none returns from the gas. The dose lost per area during unlimited growth, divided by the initial concentration, is then hh·Dd/(vv·(vv + hh)). An initial undoped buffer of thickness z multiplies it by exp(−z·vv/Dd). The theorems take these expressions as given and differentiate their natural logarithms (log).

The escape fraction is ths = hh/(vv + hh). In a joint variation, x is a variable on which the logarithms of hh and vv depend linearly, with slopes ah and av. The parameters Dd, vv, hh, z, ah and av are all positive.
-/

open Real

namespace SensitivityOfTheDopantDoseEvaporated

/-- At fixed growth speed and diffusivity, the derivative of the logarithm of the dose with respect to the logarithm of the evaporation coefficient hh is 1 − ths. -/
theorem dose_log_sensitivity_to_evaporation_coefficient (Dd vv hh ths : ℝ) (hDd : 0 < Dd) (hvv : 0 < vv) (hhh : 0 < hh)
    (eths : ths = hh / (vv + hh)) :
    hh * deriv (fun hh ↦ log (hh * Dd / (vv * (vv + hh)))) hh = 1 - ths := by
  subst eths
  have hder : HasDerivAt (fun hh ↦ log (hh * Dd / (vv * (vv + hh)))) _ hh :=
    (((hasDerivAt_id' _).mul_const Dd).fun_div (((hasDerivAt_id' _).const_add vv).const_mul vv) (by positivity)).log (by positivity)
  rw [hder.deriv]
  field_simp

/-- At fixed evaporation coefficient and diffusivity, the derivative of the logarithm of the dose with respect to the logarithm of the growth speed vv is −(2 − ths). -/
theorem dose_log_sensitivity_to_growth_speed (Dd vv hh ths : ℝ) (hDd : 0 < Dd) (hvv : 0 < vv) (hhh : 0 < hh)
    (eths : ths = hh / (vv + hh)) :
    vv * deriv (fun vv ↦ log (hh * Dd / (vv * (vv + hh)))) vv = -(2 - ths) := by
  subst eths
  have hder : HasDerivAt (fun vv ↦ log (hh * Dd / (vv * (vv + hh)))) _ vv :=
    ((hasDerivAt_const _ (hh * Dd)).fun_div ((hasDerivAt_id' _).fun_mul ((hasDerivAt_id' _).add_const hh)) (by positivity)).log (by positivity)
  rw [hder.deriv]
  field_simp
  ring

/-- Let the evaporation coefficient vary as hh·exp(ah·x) and the growth speed as vv·exp(av·x). The logarithm of the dose per unit initial concentration and unit diffusivity then has the derivative (1 − ths)·ah − (2 − ths)·av with respect to x at x = 0. -/
theorem dose_log_slope_under_joint_change_of_evaporation_and_growth (vv hh ah av ths : ℝ) (hvv : 0 < vv) (hhh : 0 < hh) (hah : 0 < ah) (hav : 0 < av)
    (eths : ths = hh / (vv + hh)) :
    deriv (fun x ↦ log (hh * exp (ah * x) / (vv * exp (av * x) * (vv * exp (av * x) + hh * exp (ah * x))))) 0 = (1 - ths) * ah - (2 - ths) * av := by
  subst eths
  have hder : HasDerivAt (fun x ↦ log (hh * exp (ah * x) / (vv * exp (av * x) * (vv * exp (av * x) + hh * exp (ah * x))))) _ 0 :=
    ((((hasDerivAt_id' _).const_mul ah).exp.const_mul hh).fun_div ((((hasDerivAt_id' _).const_mul av).exp.const_mul vv).fun_mul ((((hasDerivAt_id' _).const_mul av).exp.const_mul vv).fun_add (((hasDerivAt_id' _).const_mul ah).exp.const_mul hh))) (by positivity)).log (by positivity)
  rw [hder.deriv]
  field_simp
  ring

/-- With an undoped buffer of fixed thickness z, the derivative of the logarithm of the dose with respect to the logarithm of the growth speed vv is −(2 − ths + z·vv/Dd). -/
theorem buffered_dose_log_sensitivity_to_growth_speed (z Dd vv hh ths : ℝ) (hz : 0 < z) (hDd : 0 < Dd) (hvv : 0 < vv) (hhh : 0 < hh)
    (eths : ths = hh / (vv + hh)) :
    vv * deriv (fun vv ↦ log (hh * Dd / (vv * (vv + hh)) * exp ((-z) * vv / Dd))) vv = -(2 - ths + z * vv / Dd) := by
  subst eths
  have hder : HasDerivAt (fun vv ↦ log (hh * Dd / (vv * (vv + hh)) * exp ((-z) * vv / Dd))) _ vv :=
    (((hasDerivAt_const _ (hh * Dd)).fun_div ((hasDerivAt_id' _).fun_mul ((hasDerivAt_id' _).add_const hh)) (by positivity)).fun_mul (((hasDerivAt_id' _).const_mul (-z)).div_const Dd).exp).log (by positivity)
  rw [hder.deriv]
  field_simp
  ring

end SensitivityOfTheDopantDoseEvaporated
